import Mathlib

/-!
# Ambipolar diffusion of positive ions in an electronegative plasma

A quasineutral plasma holds electrons and singly charged positive and negative ions. The Einstein relation holds, and drift and diffusion cancel for electrons and negative ions. The positive-ion flux is then −D₊·fr times the density gradient, with D₊ the free diffusion coefficient. g is the electron temperature over the ion temperature, al the negative-ion density over the electron density.

In an afterglow with equal temperatures, ma, pa and ea are the negative-ion, positive-ion and electron densities at position x and time t. n0 and m0 are the initial central densities of electrons and negative ions, and k is the wavenumber of the cosine profiles. Dpl and Dmi are the free diffusion coefficients of positive and negative ions, Ti is the common thermal voltage k_B·T/e, and Ea is the electric field that balances electron drift and diffusion.
-/

open Real

namespace AmbipolarDiffusionOfPositiveIonsIn

/-- The ratio of the ambipolar to the free diffusion coefficient of the positive ions, (1 + g + 2·g·al)/(1 + g·al), equals 2 plus the fraction (g − 1)/(1 + g·al). -/
theorem ambipolar_ratio_eq_two_add_fraction (g al fr : ℝ) (hg : 0 < g) (hal : 0 < al)
    (efr : fr = (1 + g + 2 * g * al) / (1 + g * al)) :
    fr = 2 + (g - 1) / (1 + g * al) := by
  subst efr
  field_simp
  ring

/-- When electrons and ions have the same temperature, the expression for the ambipolar ratio equals 2 at every positive electronegativity al. -/
theorem ambipolar_ratio_eq_two_of_equal_temperatures (al : ℝ) (hal : 0 < al) :
    (1 + 1 + 2 * 1 * al) / (1 + 1 * al) = 2 := by
  field_simp
  ring

/-- For a constant cosine profile of negative ions and a cosine profile of positive ions that decays at the rate 2·Dpl·k², the negative-ion flux in the field Ea is zero wherever the electron density is nonzero. -/
theorem afterglow_negative_ion_flux_eq_zero (x t n0 m0 Ti Dpl Dmi k ma pa ea Ea : ℝ) (hx : 0 < x) (ht : 0 < t) (hn0 : 0 < n0)
    (hm0 : 0 < m0) (hTi : 0 < Ti) (hDpl : 0 < Dpl) (hDmi : 0 < Dmi) (hk : 0 < k)
    (hne : ea ≠ 0) (ema : ma = m0 * cos (k * x))
    (epa : pa = (n0 + m0) * cos (k * x) * exp ((-2) * Dpl * k ^ 2 * t)) (eea : ea = pa - ma)
    (eEa : Ea = (-Ti) * deriv (fun x ↦ (n0 + m0) * cos (k * x) * exp ((-2) * Dpl * k ^ 2 * t) - m0 * cos (k * x)) x / ea) :
    (-Dmi) * deriv (fun x ↦ m0 * cos (k * x)) x - Dmi / Ti * ma * Ea = 0 := by
  subst eEa eea epa ema
  have hder1 : HasDerivAt (fun x ↦ m0 * cos (k * x)) _ x :=
    ((hasDerivAt_id' _).const_mul k).cos.const_mul m0
  have hder2 : HasDerivAt (fun x ↦ (n0 + m0) * cos (k * x) * exp ((-2) * Dpl * k ^ 2 * t) - m0 * cos (k * x)) _ x :=
    ((((hasDerivAt_id' _).const_mul k).cos.const_mul (n0 + m0)).mul_const (exp ((-2) * Dpl * k ^ 2 * t))).fun_sub (((hasDerivAt_id' _).const_mul k).cos.const_mul m0)
  rw [hder1.deriv, hder2.deriv]
  grind

end AmbipolarDiffusionOfPositiveIonsIn
